import Mathlib

/-!
# Geminal pair energies with cusp-fixed amplitudes and bond pairs in an oscillator model of CH₄

Second-order geminal pair energies use amplitudes fixed by the singlet and triplet cusps (1/2, 1/4), assuming generalised and extended Brillouin conditions. For occupied orbitals i, j, eform is the ordered pair's energy; Vd, Wd are direct (ij,ij) and Vx, Wx exchange (ji,ij) elements of V = fQr₁₂⁻¹ and W, the Hylleraas functional's quadratic-term matrix (f: correlation factor, Q: geminal projector).

The CH₄ valence shell is modelled by four tetrahedral bond orbitals in a harmonic well of frequency ω. X1, X2, X3 and y1, y2, y3 are the components of R = √(ω/2)(r₁+r₂) and x = √(ω/2)(r₁−r₂); xsq = x². Ri, xi and Rj, xj are their dot products with bond directions (1,1,1) and (1,z,z), z = ±1; t is these directions' dot product (3 within a bond, −1 between bonds). p0s, p0p, p0d, p1s are the pair's weights in relative-motion states 0s, 0p, 0d, 1s.
-/

open Real

namespace GeminalPairEnergiesWithCuspFixed

/-- When direct and exchange elements coincide, as for two electrons in the same orbital, the fixed-amplitude pair energy reduces to Vd + Wd/4. -/
theorem same_orbital_pair_energy (Vd Wd : ℝ) :
    2 * (5 / 8 * Vd - 1 / 8 * Vd) + 7 / 32 * Wd + 1 / 32 * Wd = Vd + Wd / 4 := by
  ring

/-- Twice the fixed-amplitude energy of an ordered pair equals the singlet part (Vd + Vx) + (Wd + Wx)/4 plus three times the triplet part (Vd − Vx)/2 + (Wd − Wx)/16. -/
theorem pair_energy_splits_into_singlet_and_triplets (Vd Vx Wd Wx eform : ℝ)
    (eeform : eform = 2 * (5 / 8 * Vd - 1 / 8 * Vx) + 7 / 32 * Wd + 1 / 32 * Wx) :
    2 * eform = Vd + Vx + (Wd + Wx) / 4 + 3 * ((Vd - Vx) / 2 + (Wd - Wx) / 16) := by
  subst eeform
  ring

/-- The polynomial factor (1 + Ri + xi)(1 + Rj − xj) of a product of two bond orbitals equals, for any real t and z, the sum of four terms. In the model these are, in order, the 0s, 0p, 0d and 1s terms of the relative motion. -/
theorem bond_pair_polynomial_splits_into_four_terms (t z X1 X2 X3 y1 y2 y3 Ri Rj xi xj xsq : ℝ) (eRi : Ri = X1 + X2 + X3)
    (eRj : Rj = X1 + z * X2 + z * X3) (exi : xi = y1 + y2 + y3)
    (exj : xj = y1 + z * y2 + z * y3) (exsq : xsq = y1 ^ 2 + y2 ^ 2 + y3 ^ 2) :
    (1 + Ri + xi) * (1 + Rj - xj) = (1 + Ri) * (1 + Rj) - t / 2 + (xi * (1 + Rj) - xj * (1 + Ri)) + (t * xsq / 3 - xi * xj) + t * (3 / 2 - xsq) / 3 := by
  subst exsq exj exi eRj eRi
  ring

/-- The given expressions for the 0s, 0p, 0d and 1s weights of a bond pair add up to 1 for every t. -/
theorem relative_motion_weights_sum_to_one (t p0d p0p p0s p1s : ℝ) (ep0d : p0d = (27 + t ^ 2) / 192)
    (ep0p : p0p = (15 - 2 * t - t ^ 2) / 32) (ep0s : p0s = (25 + 4 * t + t ^ 2) / 64)
    (ep1s : p1s = t ^ 2 / 96) :
    p0s + p0p + p0d + p1s = 1 := by
  subst ep1s ep0s ep0p ep0d
  ring

end GeminalPairEnergiesWithCuspFixed
